import Mathlib

/-!
# Effective-medium conductance of a lattice with random bonds

Each node of a periodic lattice has z > 2 symmetry-equivalent bonds, whose conductances are independent and random. An effective medium has the same conductance in every bond. It is fixed by requiring that the extra voltage across one random bond placed in it averages to zero. A bond of conductance g in a medium of conductance x contributes the term (g − x)/(g + k·x), with k = z/2 − 1, and the average of this term must vanish.

In the diluted lattice, a bond is intact with probability p and has conductance gz; otherwise it is cut and has conductance zero. The medium conductance is then gdil. In the last theorem, the cut bonds keep a small conductance, ep is its ratio to that of an intact bond, and x is the ratio of the medium conductance to that of an intact bond.
-/

open Real

namespace EffectiveMediumConductanceOfALattice

/-- The derivative of a conducting bond's term (g − x)/(g + k·x) with respect to the medium conductance x is −(1 + k)·g/(g + k·x)². -/
theorem deriv_bond_term_wrt_medium_conductance (x g k : ℝ) (hx : 0 < x) (hg : 0 < g) (hk : 0 < k) :
    deriv (fun x ↦ (g - x) / (g + k * x)) x = (-(1 + k)) * g / (g + k * x) ^ 2 := by
  have hder : HasDerivAt (fun x ↦ (g - x) / (g + k * x)) _ x :=
    ((hasDerivAt_id' _).const_sub g).fun_div (((hasDerivAt_id' _).const_mul k).const_add g) (by positivity)
  rw [hder.deriv]
  ring

/-- The medium conductance gdil = gz·(p − 2/z)/(1 − 2/z) satisfies the effective-medium condition for a lattice of intact and cut bonds. -/
theorem diluted_conductance_satisfies_effective_medium_condition (p gz z gdil : ℝ) (hp : 0 < p) (hgz : 0 < gz) (hz : 0 < z) (hne : 1 - 2 / z ≠ 0)
    (hne1 : gz + (z / 2 - 1) * gdil ≠ 0) (hne2 : z / 2 - 1 ≠ 0)
    (egdil : gdil = gz * (p - 2 / z) / (1 - 2 / z)) :
    p * (gz - gdil) / (gz + (z / 2 - 1) * gdil) - (1 - p) / (z / 2 - 1) = 0 := by
  subst egdil
  grind

/-- For a lattice of intact and weakly conducting bonds, the left side of the effective-medium condition, multiplied by both denominators, is a quadratic polynomial in the relative medium conductance x, with constant term ep and leading coefficient −k. -/
theorem weak_bond_condition_numerator_eq_quadratic (x p k ep : ℝ) (hx : 0 < x) (hp : 0 < p) (hk : 0 < k) (hep : 0 < ep) :
    p * (1 - x) * (ep + k * x) + (1 - p) * (ep - x) * (1 + k * x) = ep + (p * (k + 1) - 1 + ep * ((1 - p) * (k + 1) - 1)) * x - k * x ^ 2 := by
  ring

end EffectiveMediumConductanceOfALattice
